import Mathlib

/-!
# Metal contact between two stretching surfaces with brittle oxide skins

In a model of an Al wedge bond, the wire and pad surfaces start fully covered by oxide and stretch equally. The oxide breaks but does not stretch, and metal exposed in the cracks stays free of new oxide. The areal strain e is the increase in interface area divided by the initial area, and s = ln(1 + e). In a small step ds, each oxide skin loses the fraction ds of its share of the interface.

All area fractions refer to the current interface area. q is the fraction with oxide on both sides, and b is the fraction where one given surface alone is bare, equal for wire and pad. The constant k sets the shared cracking: in a step ds, the fraction k ds of the locations with oxide on both sides becomes bare on both sides at once. Metal meets metal where both surfaces are bare.
-/

open Real

namespace MetalContactBetweenTwoStretchingSurfaces

/-- The fraction with oxide on both sides, q = exp(−(2 − k)s), has the derivative −(2 − k)q with respect to s. -/
theorem deriv_both_oxide_fraction (s k q : ℝ) (hs : 0 < s) (hk : 0 < k) (eq : q = exp ((-(2 - k)) * s)) :
    deriv (fun s ↦ exp ((-(2 - k)) * s)) s = (-(2 - k)) * q := by
  subst eq
  have hder : HasDerivAt (fun s ↦ exp ((-(2 - k)) * s)) _ s :=
    ((hasDerivAt_id' _).const_mul (-(2 - k))).exp
  rw [hder.deriv]
  ring

/-- The fraction where one given surface alone is bare, b = exp(−s) − exp(−(2 − k)s), has the derivative (1 − k)q − b with respect to s. -/
theorem deriv_one_side_bare_fraction (s k b q : ℝ) (hs : 0 < s) (hk : 0 < k) (eb : b = exp (-s) - exp ((-(2 - k)) * s))
    (eq : q = exp ((-(2 - k)) * s)) :
    deriv (fun s ↦ exp (-s) - exp ((-(2 - k)) * s)) s = (1 - k) * q - b := by
  subst eq eb
  have hder : HasDerivAt (fun s ↦ exp (-s) - exp ((-(2 - k)) * s)) _ s :=
    (hasDerivAt_id' _).fun_neg.exp.fun_sub ((hasDerivAt_id' _).const_mul (-(2 - k))).exp
  rw [hder.deriv]
  ring

/-- The metal-to-metal fraction 1 − 2 exp(−s) + exp(−(2 − k)s) has the derivative kq + 2b with respect to s. -/
theorem deriv_metal_contact_fraction (s k b q : ℝ) (hs : 0 < s) (hk : 0 < k) (eb : b = exp (-s) - exp ((-(2 - k)) * s))
    (eq : q = exp ((-(2 - k)) * s)) :
    deriv (fun s ↦ 1 - 2 * exp (-s) + exp ((-(2 - k)) * s)) s = k * q + 2 * b := by
  subst eq eb
  have hder : HasDerivAt (fun s ↦ 1 - 2 * exp (-s) + exp ((-(2 - k)) * s)) _ s :=
    (((hasDerivAt_id' _).fun_neg.exp.const_mul 2).const_sub 1).fun_add ((hasDerivAt_id' _).const_mul (-(2 - k))).exp
  rw [hder.deriv]
  ring

end MetalContactBetweenTwoStretchingSurfaces
